import Mathlib

/-!
# Residual curvature of two wafers bonded flat

Two circular wafers of one isotropic elastic material, with thicknesses h1, h2 and stress-free curvatures k1, k2 (positive concave upward), are flattened, bonded without slip and released. Linear thin-plate theory gives the released curvature k_L = (h1³·k1+h2³·k2)/Hs³, where Hs = h1+h2. Write dl = (h1−h2)/Hs, km = (k1+k2)/2 and ka = (k1−k2)/2.

In Föppl–von Kármán theory, a spherical shape of curvature kk with a free rim carries the radial force per length N_r = Es·Hs·(kk²−Ks)(Rs²−r²)/16 at radius r = rho·Rs. Here Rs is the wafer radius, Es is Young's modulus, and Ks = (h1·k1²+h2·k2²)/Hs is the thickness-averaged stress-free Gaussian curvature. With Poisson ratio p, Ds = Es·Hs³/(12(1−p²)) is the pair's bending stiffness and kst2 = 16Hs²/(Rs⁴(1−p)) is the squared crossover curvature. The formulas for k_L and N_r are taken as premises.
-/

open Real

namespace ResidualCurvatureOfTwoWafersBonded

/-- For two wafers of equal thickness h1 and equal stress-free curvature k1, the linear-theory curvature of the released pair is k1/4. -/
theorem equal_wafers_retain_quarter_curvature (h1 k1 : ℝ) (hh1 : 0 < h1) :
    (h1 ^ 3 * k1 + h1 ^ 3 * k1) / (h1 + h1) ^ 3 = k1 / 4 := by
  field_simp
  ring

/-- For wafers with thickness fractions (1 ± dl)/2 and stress-free curvatures km ± ka, the linear-theory curvature equals [km·(1 + 3dl²) + ka·(3dl + dl³)]/4. -/
theorem linear_curvature_in_terms_of_thickness_mismatch (dl km ka : ℝ) :
    ((1 + dl) / 2) ^ 3 * (km + ka) + ((1 - dl) / 2) ^ 3 * (km - ka) = (km * (1 + 3 * dl ^ 2) + ka * (3 * dl + dl ^ 3)) / 4 := by
  ring

/-- For a spherical shape of curvature kk, the scaled radial membrane force Rs²·N_r/Ds at radius rho·Rs equals −12(1 + p)(Ks − kk²)(1 − rho²)/kst2. -/
theorem scaled_radial_force_of_spherical_shape (Rs Es Hs Ks rho kk p Ds kst2 : ℝ) (hRs : 0 < Rs) (hEs : 0 < Es) (hHs : 0 < Hs)
    (hKs : 0 < Ks) (hrho : 0 < rho) (hp : 0 < p) (hne : 12 * (1 - p ^ 2) ≠ 0)
    (hne1 : Rs ^ 4 * (1 - p) ≠ 0) (hne2 : Ds ≠ 0) (hne3 : kst2 ≠ 0)
    (eDs : Ds = Es * Hs ^ 3 / (12 * (1 - p ^ 2)))
    (ekst2 : kst2 = 16 * Hs ^ 2 / (Rs ^ 4 * (1 - p))) :
    Rs ^ 2 * (Es * Hs * (kk ^ 2 - Ks) * (Rs ^ 2 - (rho * Rs) ^ 2) / 16) / Ds = (-12) * (1 + p) * (Ks - kk ^ 2) * (1 - rho ^ 2) / kst2 := by
  subst ekst2 eDs
  field_simp
  ring

end ResidualCurvatureOfTwoWafersBonded
